import Mathlib

/-!
# Pair angle at the tunnel barrier of a diffusive copper finger

In a model Al/AlOx/Cu junction, an oxide barrier of normal-state resistance R_T covers one end of a diffusive copper finger of length L and resistance R_D. The other end joins a normal reservoir. The premises are zero temperature, elastic scattering, no pairing interaction in the copper, low barrier transparency and R_D ≪ R_T. The pair amplitude is sin θ. For small θ, the Usadel equation becomes θ″ = z²θ, with θ′(0) = −r and θ(1) = 0.

In the theorems, x is the distance from the barrier divided by L (primes are derivatives in x), and rr is r = R_D/R_T. The dimensionless decay constant z is zz, taken real and positive. This corresponds to zero bias in a perpendicular magnetic field, where z = πΦ/(√3 Φ₀), with Φ the flux through the finger and Φ₀ = h/2e.
-/

open Real

namespace PairAngleAtTheTunnelBarrier

/-- For real z > 0 and r > 0, the profile θ(x) = r sinh[z(1 − x)]/(z cosh z) satisfies the small-angle boundary condition at the barrier, θ′(0) = −r. -/
theorem pair_angle_slope_at_barrier (zz rr : ℝ) (hzz : 0 < zz) (hrr : 0 < rr) :
    deriv (fun x ↦ rr * sinh (zz * (1 - x)) / (zz * cosh zz)) 0 = -rr := by
  have hder : HasDerivAt (fun x ↦ rr * sinh (zz * (1 - x)) / (zz * cosh zz)) _ 0 :=
    ((((hasDerivAt_id' _).const_sub 1).const_mul zz).sinh.const_mul rr).div_const (zz * cosh zz)
  rw [hder.deriv]
  field_simp
  ring

/-- For real z > 0 and r > 0, the profile θ(x) = r sinh[z(1 − x)]/(z cosh z) takes the value θ(0) = r (tanh z)/z at the barrier. -/
theorem pair_angle_value_at_barrier (zz rr : ℝ) (hzz : 0 < zz) (hrr : 0 < rr) :
    rr * sinh (zz * (1 - 0)) / (zz * cosh zz) = rr * tanh zz / zz := by
  simp only [Real.sinh_eq, Real.cosh_eq, Real.tanh_eq_sinh_div_cosh]
  field_simp
  ring

end PairAngleAtTheTunnelBarrier
